import Mathlib

/-!
# Etch selectivity of HfO₂ over SiO₂ in dilute HF

HfO₂ and SiO₂ are etched in a dilute HF bath containing a strong acid. The HfO₂ etch rate is taken as a[HF] and the SiO₂ etch rate as b[HF] + c[HF₂⁻], with positive rate constants a, b and c. Square brackets denote molar concentrations; x is [HF], the free undissociated acid, and y is [H⁺]. The equilibrium constants are k1 = [H⁺][F⁻]/[HF] and k2 = [HF₂⁻]/([HF][F⁻]). Dissolved fluoride consists of HF, F⁻ and HF₂⁻, and its total concentration, counted as fluorine atoms, is T = [HF] + [F⁻] + 2[HF₂⁻]. The ratio [HF]/[H⁺] is u. As functions of u, the free HF concentration is xu and the SiO₂ etch rate is Rs. Derivatives are taken with respect to u, with T and all rate and equilibrium constants fixed.
-/

open Real

namespace EtchSelectivityOfHfoOverSio

/-- The ratio of the HfO₂ etch rate to the SiO₂ etch rate equals a/b divided by 1 + (c/b)·k2·k1·[HF]/[H⁺]. -/
theorem selectivity_eq_of_hf_and_proton_concentrations (a b c k1 k2 x y : ℝ) (ha : 0 < a) (hb : 0 < b) (hc : 0 < c) (hk1 : 0 < k1)
    (hk2 : 0 < k2) (hx : 0 < x) (hy : 0 < y) :
    a * x / (b * x + c * k2 * (k1 * x / y) * x) = a / b / (1 + c / b * k2 * k1 * x / y) := by
  field_simp

/-- The derivative of the free HF concentration (T − k1·u)/(1 + 2·k1·k2·u) with respect to u is −k1·(1 + 2·k2·T)/(1 + 2·k1·k2·u)². -/
theorem deriv_free_hf_concentration (k1 k2 u T : ℝ) (hk1 : 0 < k1) (hk2 : 0 < k2) (hu : 0 < u) (hT : 0 < T) :
    deriv (fun u ↦ (T - k1 * u) / (1 + 2 * k1 * k2 * u)) u = (-k1) * (1 + 2 * k2 * T) / (1 + 2 * k1 * k2 * u) ^ 2 := by
  have hder : HasDerivAt (fun u ↦ (T - k1 * u) / (1 + 2 * k1 * k2 * u)) _ u :=
    (((hasDerivAt_id' _).const_mul k1).const_sub T).fun_div (((hasDerivAt_id' _).const_mul (2 * k1 * k2)).const_add 1) (by positivity)
  rw [hder.deriv]
  ring

/-- The derivative of the SiO₂ etch rate with respect to u, divided by the rate itself, is the sum of −k1/(T − k1·u) and k1·k2·(c − 2b)/((1 + 2·k1·k2·u)(b + c·k1·k2·u)). -/
theorem logarithmic_deriv_silica_etch_rate (b c k1 k2 u T xu Rs : ℝ) (hb : 0 < b) (hc : 0 < c) (hk1 : 0 < k1) (hk2 : 0 < k2)
    (hu : 0 < u) (hT : 0 < T) (hne : Rs ≠ 0) (hne1 : T - k1 * u ≠ 0)
    (exu : xu = (T - k1 * u) / (1 + 2 * k1 * k2 * u)) (eRs : Rs = xu * (b + c * k1 * k2 * u)) :
    deriv (fun u ↦ (T - k1 * u) / (1 + 2 * k1 * k2 * u) * (b + c * k1 * k2 * u)) u / Rs = (-k1) / (T - k1 * u) + k1 * k2 * (c - 2 * b) / ((1 + 2 * k1 * k2 * u) * (b + c * k1 * k2 * u)) := by
  subst eRs exu
  have hder : HasDerivAt (fun u ↦ (T - k1 * u) / (1 + 2 * k1 * k2 * u) * (b + c * k1 * k2 * u)) _ u :=
    ((((hasDerivAt_id' _).const_mul k1).const_sub T).fun_div (((hasDerivAt_id' _).const_mul (2 * k1 * k2)).const_add 1) (by positivity)).fun_mul (((hasDerivAt_id' _).const_mul (c * k1 * k2)).const_add b)
  rw [hder.deriv]
  field_simp
  ring

end EtchSelectivityOfHfoOverSio
